import Mathlib

/-!
# Flexoelectricity and band-edge deformation potentials under a change of reference level

A silicon slab without free charge is strained along x, with no lateral strain, and the strain s varies slowly with x. Terms of first order in strain are kept. The elementary charge is q, the static permittivity (ε₀ times the dielectric constant) is k, and w = ds/dx is the strain gradient. With V the mean electrostatic potential, f = −dV/dx is the field and m the flexoelectric coefficient referred to V, so the displacement field is k·f + m·w. Zv and Zn are the relative deformation potentials of the valence edge and of a conduction branch: the slopes dE/ds of their energies measured from −qV. In open circuit the displacement field is zero, and the valence edge on one energy scale for the whole slab then has the slope Zv − q·m/k in s, its absolute deformation potential.
-/

open Real

namespace FlexoelectricityAndBandEdgeDeformationPotentials

/-- The displacement field keeps its value when the field is changed to f + Zn·w/q and the flexoelectric coefficient to m − k·Zn/q, the two quantities referred to the conduction branch. -/
theorem displacement_field_eq_of_conduction_branch_reference (k q m Zn f w : ℝ) (hk : 0 < k) (hq : 0 < q) :
    k * (f + Zn * w / q) + (m - k * Zn / q) * w = k * f + m * w := by
  ring

/-- The absolute deformation potential of the valence edge is the same whether the relative deformation potential and the flexoelectric coefficient are both referred to the conduction branch or both to the mean electrostatic potential. -/
theorem absolute_deformation_potential_eq_of_conduction_branch_reference (k q m Zv Zn : ℝ) (hk : 0 < k) (hq : 0 < q) :
    Zv - Zn - q * (m - k * Zn / q) / k = Zv - q * m / k := by
  field_simp
  ring

end FlexoelectricityAndBandEdgeDeformationPotentials
